import Mathlib

/-!
# Neutral acid sites in a phenolic resist solution diluted with water

A phenolic resist is dissolved in excess strong base and diluted with pure water at constant temperature. Activities are replaced by molar concentrations, and the base is fully dissociated. Before dilution, A is the total concentration of acid sites, neutral and ionised, and A + X that of the base, so X is the excess of base. In the diluted solution, w is the hydroxide concentration and ne the concentration of neutral sites. The ion product of water is z, and k is z divided by the acid constant of a site. Site balance and hydrolysis equilibrium give ne·(w + k)/(k·A) as the reciprocal of the dilution factor (final over initial volume). For a molecule with several equivalent, independent sites, y = w/k is the ratio of ionised to neutral form at each site.
-/

open Real

namespace NeutralAcidSitesInAPhenolic

/-- The closed expression for the neutral-site concentration in terms of the hydroxide concentration satisfies the electroneutrality condition of the diluted solution, with the dilution factor eliminated. -/
theorem neutral_site_concentration_satisfies_electroneutrality (A X k w z ne : ℝ) (hA : 0 < A) (hX : 0 < X) (hk : 0 < k) (hw : 0 < w) (hz : 0 < z)
    (ene : ne = k * A * (w - z / w) / (X * w + k * (A + X))) :
    w - z / w = X * ne * (w + k) / (k * A) + ne := by
  subst ene
  field_simp
  ring

/-- This is the derivative of the closed expression for the neutral-site concentration with respect to the hydroxide concentration w, with A, X, k and z held fixed. -/
theorem deriv_neutral_site_concentration_wrt_hydroxide (A X k w z : ℝ) (hA : 0 < A) (hX : 0 < X) (hk : 0 < k) (hw : 0 < w) (hz : 0 < z) :
    deriv (fun w ↦ k * A * (w - z / w) / (X * w + k * (A + X))) w = k * A * (k * (A + X) * (1 + z / w ^ 2) + 2 * X * z / w) / (X * w + k * (A + X)) ^ 2 := by
  have hder : HasDerivAt (fun w ↦ k * A * (w - z / w) / (X * w + k * (A + X))) _ w :=
    (((hasDerivAt_id' _).fun_sub ((hasDerivAt_const _ z).fun_div (hasDerivAt_id' _) (by positivity))).const_mul (k * A)).fun_div (((hasDerivAt_id' _).const_mul X).add_const (k * (A + X))) (by positivity)
  rw [hder.deriv]
  field_simp
  ring

/-- For a molecule with three equivalent, independent acid sites, the weights of the states with zero, one, two and three ionised sites, relative to the fully neutral state, add up to (1 + y)³. -/
theorem sum_of_ionisation_weights_three_sites (y : ℝ) (hy : 0 < y) :
    1 + 3 * y + 3 * y ^ 2 + y ^ 3 = (1 + y) ^ 3 := by
  ring

end NeutralAcidSitesInAPhenolic
